import Mathlib

/-!
# Bond-sum factors for the magnetic anisotropy of L1₀ MnAl

In partly ordered L1₀ MnAl, each nearest-neighbour pair is given the energy L cos²ψ, with ψ the angle between magnetisation and bond. L depends only on which atoms form the pair, and occupations of different sites are uncorrelated. The axial ratio c/a of the face-centred tetragonal cell is r. Per atom there are two bonds within the (001) planes and four between adjacent planes. With θ the angle between magnetisation and c axis, cos²ψ sums to sin²θ over the in-plane bonds and to a constant minus f sin²θ over the interplane bonds, where f = (4r² − 2)/(1 + r²). The coefficient of sin²θ in the energy per atom is then (1 − f) L̄ + (1 + f) W S²/4. Here S is the long-range order parameter, L̄ the composition-weighted mean of L at S = 0, and W = L_MnMn + L_AlAl − 2L_MnAl.
-/

open Real

namespace BondSumFactorsForTheMagnetic

/-- The factor 1 − f, which multiplies L̄ in the order-independent part of the anisotropy energy, equals 3(1 − r²)/(1 + r²) for every positive axial ratio r. -/
theorem order_independent_anisotropy_factor (r : ℝ) (hr : 0 < r) :
    1 - (4 * r ^ 2 - 2) / (1 + r ^ 2) = 3 * (1 - r ^ 2) / (1 + r ^ 2) := by
  field_simp
  ring

/-- The factor 1 + f, which multiplies W S²/4 in the order-dependent part of the anisotropy energy, equals (5r² − 1)/(1 + r²) for every positive axial ratio r. -/
theorem order_dependent_anisotropy_factor (r : ℝ) (hr : 0 < r) :
    1 + (4 * r ^ 2 - 2) / (1 + r ^ 2) = (5 * r ^ 2 - 1) / (1 + r ^ 2) := by
  field_simp
  ring

end BondSumFactorsForTheMagnetic
